import Mathlib

/-!
# Voltage recovery of a shorted capacitor with slow polarization

A capacitor is charged, shorted, then left floating. It is modelled as an instantaneous capacitance Cs in parallel with a branch: a capacitance cs behind a resistance, with time constant T0. Elements are linear, initially uncharged and leak-free. At terminal voltage V, the voltage u on cs obeys T0·du/dt = V − u.

During charging, U is the applied voltage, t the charging time and ucharge the voltage on cs. During floating, U is instead the voltage left on cs after the short, t the floating time, Vsym the terminal voltage and usym the voltage on cs; charge conservation gives Cs·Vsym + cs·usym = cs·U.

For many weak branches spread uniformly in ln T0 over a wide range, the recovered voltage is approximately proportional to ln[(yb + yc)(ya + yb)/(yb(ya + yb + yc))], where ya, yb and yc are the charging, shorting and floating times.
-/

open Real

namespace VoltageRecoveryOfAShortedCapacitor

/-- During charging at constant voltage U, the branch voltage ucharge = U(1 − exp(−t/T0)) satisfies T0·d(ucharge)/dt = U − ucharge. -/
theorem charging_voltage_satisfies_branch_equation (t T0 U ucharge : ℝ) (ht : 0 < t) (hT0 : 0 < T0) (hU : 0 < U)
    (eucharge : ucharge = U * (1 - exp ((-t) / T0))) :
    T0 * deriv (fun t ↦ U * (1 - exp ((-t) / T0))) t = U - ucharge := by
  subst eucharge
  have hder : HasDerivAt (fun t ↦ U * (1 - exp ((-t) / T0))) _ t :=
    (((hasDerivAt_id' _).fun_neg.div_const T0).exp.const_sub 1).const_mul U
  rw [hder.deriv]
  field_simp
  ring

/-- With the recovery voltage Vsym = cs·U/(Cs + cs)·[1 − exp(−(1 + cs/Cs)t/T0)], the branch voltage usym = U − Cs·Vsym/cs given by charge conservation satisfies T0·d(usym)/dt = Vsym − usym. -/
theorem floating_branch_voltage_satisfies_branch_equation (t T0 Cs cs U Vsym usym : ℝ) (ht : 0 < t) (hT0 : 0 < T0) (hCs : 0 < Cs) (hcs : 0 < cs)
    (hU : 0 < U) (eVsym : Vsym = cs * U / (Cs + cs) * (1 - exp ((-(1 + cs / Cs)) * t / T0)))
    (eusym : usym = U - Cs * Vsym / cs) :
    T0 * deriv (fun t ↦ U - Cs * (cs * U / (Cs + cs) * (1 - exp ((-(1 + cs / Cs)) * t / T0))) / cs) t = Vsym - usym := by
  subst eusym eVsym
  have hder : HasDerivAt (fun t ↦ U - Cs * (cs * U / (Cs + cs) * (1 - exp ((-(1 + cs / Cs)) * t / T0))) / cs) _ t :=
    (((((((hasDerivAt_id' _).const_mul (-(1 + cs / Cs))).div_const T0).exp.const_sub 1).const_mul (cs * U / (Cs + cs))).const_mul Cs).div_const cs).const_sub U
  rw [hder.deriv]
  field_simp
  ring

/-- The single-branch recovery voltage Vsym satisfies the equation of the floating capacitor, T0·d(Vsym)/dt = (cs/Cs)·U − (1 + cs/Cs)·Vsym. -/
theorem recovery_voltage_satisfies_floating_equation (t T0 Cs cs U Vsym : ℝ) (ht : 0 < t) (hT0 : 0 < T0) (hCs : 0 < Cs) (hcs : 0 < cs)
    (hU : 0 < U) (eVsym : Vsym = cs * U / (Cs + cs) * (1 - exp ((-(1 + cs / Cs)) * t / T0))) :
    T0 * deriv (fun t ↦ cs * U / (Cs + cs) * (1 - exp ((-(1 + cs / Cs)) * t / T0))) t = cs / Cs * U - (1 + cs / Cs) * Vsym := by
  subst eVsym
  have hder : HasDerivAt (fun t ↦ cs * U / (Cs + cs) * (1 - exp ((-(1 + cs / Cs)) * t / T0))) _ t :=
    ((((hasDerivAt_id' _).const_mul (-(1 + cs / Cs))).div_const T0).exp.const_sub 1).const_mul (cs * U / (Cs + cs))
  rw [hder.deriv]
  field_simp
  ring

/-- The single-branch recovery voltage is zero at the start of floating, t = 0. -/
theorem recovery_voltage_starts_at_zero (T0 Cs cs U : ℝ) (hT0 : 0 < T0) (hCs : 0 < Cs) (hcs : 0 < cs) (hU : 0 < U) :
    cs * U / (Cs + cs) * (1 - exp ((-(1 + cs / Cs)) * 0 / T0)) = 0 := by
  norm_num

/-- At fixed T0, U, Cs and t, the derivative of the single-branch recovery voltage with respect to the branch capacitance cs, taken at cs = 0, is U(1 − exp(−t/T0))/Cs. -/
theorem recovery_voltage_first_order_coefficient_in_branch_capacitance (t T0 Cs U : ℝ) (ht : 0 < t) (hT0 : 0 < T0) (hCs : 0 < Cs) (hU : 0 < U)
    (hne : Cs + 0 ≠ 0) :
    deriv (fun cs ↦ cs * U / (Cs + cs) * (1 - exp ((-(1 + cs / Cs)) * t / T0))) 0 = U * (1 - exp ((-t) / T0)) / Cs := by
  have hder : HasDerivAt (fun cs ↦ cs * U / (Cs + cs) * (1 - exp ((-(1 + cs / Cs)) * t / T0))) _ 0 :=
    (((hasDerivAt_id' _).mul_const U).fun_div ((hasDerivAt_id' _).const_add Cs) (by positivity)).fun_mul ((((((hasDerivAt_id' _).div_const Cs).const_add 1).fun_neg.mul_const t).div_const T0).exp.const_sub 1)
  rw [hder.deriv]
  grind

/-- For positive charging, shorting and floating times ya, yb and yc, the derivative of ln[(yb + yc)(ya + yb)/(yb(ya + yb + yc))] with respect to the floating time yc is ya/[(yb + yc)(ya + yb + yc)]. -/
theorem recovery_logarithm_derivative_in_floating_time (ya yb yc : ℝ) (hya : 0 < ya) (hyb : 0 < yb) (hyc : 0 < yc) :
    deriv (fun yc ↦ log ((yb + yc) * (ya + yb) / (yb * (ya + yb + yc)))) yc = ya / ((yb + yc) * (ya + yb + yc)) := by
  have hder : HasDerivAt (fun yc ↦ log ((yb + yc) * (ya + yb) / (yb * (ya + yb + yc)))) _ yc :=
    ((((hasDerivAt_id' _).const_add yb).mul_const (ya + yb)).fun_div (((hasDerivAt_id' _).const_add (ya + yb)).const_mul yb) (by positivity)).log (by positivity)
  rw [hder.deriv]
  field_simp
  ring

end VoltageRecoveryOfAShortedCapacitor
